import Mathlib

/-!
# Surface recombination through a single level

Electrons and holes recombine at a semiconductor surface through one level, which exchanges carriers only with the two bands. Carriers are nondegenerate, and emission coefficients keep their dark values.

With E_i the intrinsic level at the surface, us = (E_F − E_i)/kT in the dark and et = (E_t − E_i)/kT. The filled fraction of the states is f0 in the dark and f in steady state under excitation. Nt is the number of states per area, cn and cp are the electron and hole capture coefficients, nsu and psu the surface densities under excitation, cn·n1 and cp·p1 the emission coefficients, and D is the denominator of f.

With flat quasi-Fermi levels and no recombination in the space-charge layer, the low-injection recombination velocity is proportional to 1/(cosh b + cosh x), where x = us − u0, b = |et − u0| and u0 = ½ ln(cp/cn).
-/

open Real

namespace SurfaceRecombinationThroughASingleLevel

/-- In the dark, the surface electron density in units of the intrinsic density, exp us, times the ratio of empty to filled states equals exp et. -/
theorem dark_electron_density_times_empty_to_filled_ratio (us et f0 : ℝ) (ef0 : f0 = 1 / (1 + exp (et - us))) :
    exp us * (1 - f0) / f0 = exp et := by
  subst ef0
  simp only [Real.exp_add, Real.exp_sub, Real.exp_neg]
  field_simp
  ring

/-- In the dark, the surface hole density in units of the intrinsic density, exp (-us), times the ratio of filled to empty states equals exp (-et). -/
theorem dark_hole_density_times_filled_to_empty_ratio (us et f0 : ℝ) (hne : 1 - f0 ≠ 0) (ef0 : f0 = 1 / (1 + exp (et - us))) :
    exp (-us) * f0 / (1 - f0) = exp (-et) := by
  subst ef0
  simp only [Real.exp_add, Real.exp_sub, Real.exp_neg]
  field_simp
  ring

/-- With the filled fraction f = (cn * nsu + cp * p1) / D, the level's net capture of electrons equals its net capture of holes. -/
theorem occupancy_balances_net_electron_and_hole_capture (cn cp nsu psu n1 p1 D f : ℝ) (hcn : 0 < cn) (hcp : 0 < cp) (hnsu : 0 < nsu)
    (hpsu : 0 < psu) (hn1 : 0 < n1) (hp1 : 0 < p1)
    (eD : D = cn * (nsu + n1) + cp * (psu + p1)) (ef : f = (cn * nsu + cp * p1) / D) :
    cn * (nsu * (1 - f) - n1 * f) = cp * (psu * f - p1 * (1 - f)) := by
  subst ef eD
  field_simp
  ring

/-- With the same filled fraction, the net electron capture per area and time equals Nt * cn * cp * (nsu * psu - n1 * p1) / D. -/
theorem net_electron_capture_rate_at_steady_occupancy (cn cp Nt nsu psu n1 p1 D f : ℝ) (hcn : 0 < cn) (hcp : 0 < cp) (hNt : 0 < Nt)
    (hnsu : 0 < nsu) (hpsu : 0 < psu) (hn1 : 0 < n1) (hp1 : 0 < p1)
    (eD : D = cn * (nsu + n1) + cp * (psu + p1)) (ef : f = (cn * nsu + cp * p1) / D) :
    Nt * cn * (nsu * (1 - f) - n1 * f) = Nt * cn * cp * (nsu * psu - n1 * p1) / D := by
  subst ef eD
  field_simp
  ring

/-- For positive b, the logarithm of 1 / (cosh b + cosh x) has the derivative -sinh x / (cosh b + cosh x) with respect to x. -/
theorem log_slope_of_recombination_velocity_shape (b x : ℝ) (hb : 0 < b) :
    deriv (fun x ↦ log (1 / (cosh b + cosh x))) x = (-sinh x) / (cosh b + cosh x) := by
  have hder : HasDerivAt (fun x ↦ log (1 / (cosh b + cosh x))) _ x :=
    ((hasDerivAt_const _ 1).fun_div ((hasDerivAt_id' _).cosh.const_add (cosh b)) (by positivity)).log (by positivity)
  rw [hder.deriv]
  field_simp
  ring

end SurfaceRecombinationThroughASingleLevel
